import Mathlib

/-!
# Steady temperature of an opaque wafer between a heater and a cold shroud

A wafer of uniform temperature Tw lies between a heater at Th and a black shroud at Tc (absolute temperatures). All are parallel, without edge losses, and exchange heat only by radiation. The heater and both wafer faces are opaque, diffuse and gray. With σ the Stefan–Boltzmann constant, the wafer's net heat gain per unit area is σ[E(Th⁴ − Tw⁴) − εf(Tw⁴ − Tc⁴)], which vanishes in the steady state. Here E = 1/(1/εh + 1/εb − 1) is the heater–wafer exchange factor, and εh, εb, εf are the emissivities of the heater, the wafer back (facing the heater) and the wafer front.

In the first theorem, Em is E, g is εf, x is Th⁴ and z is Tc⁴. In the second, a is εh and b is the common emissivity ε = εb = εf of both wafer faces.
-/

open Real

namespace SteadyTemperatureOfAnOpaqueWafer

/-- The wafer's net heat gain, divided by σ, is zero when Tw⁴ equals the weighted mean (E Th⁴ + εf Tc⁴)/(E + εf). -/
theorem net_heat_gain_vanishes_at_weighted_mean (g x z Em : ℝ) (hg : 0 < g) (hx : 0 < x) (hz : 0 < z) (hEm : 0 < Em) :
    Em * (x - (Em * x + g * z) / (Em + g)) - g * ((Em * x + g * z) / (Em + g) - z) = 0 := by
  field_simp
  ring

/-- When both wafer faces have emissivity ε, the weight E/(E + ε), which is the steady value of (Tw/Th)⁴ for Tc = 0, equals 1/(2 + ε(1/εh − 1)), provided the denominators are nonzero. -/
theorem heater_weight_for_equal_face_emissivities (a b : ℝ) (ha : 0 < a) (hb : 0 < b) (hne : 1 / (1 / a + 1 / b - 1) + b ≠ 0)
    (hne1 : 1 / a + 1 / b - 1 ≠ 0) (hne2 : 2 + b * (1 / a - 1) ≠ 0) :
    1 / (1 / a + 1 / b - 1) / (1 / (1 / a + 1 / b - 1) + b) = 1 / (2 + b * (1 / a - 1)) := by
  grind

end SteadyTemperatureOfAnOpaqueWafer
